import Mathlib

/-!
# Soret flux and the Dufour conductivity difference in a binary gas

Consider a nonreacting binary ideal gas at constant, uniform pressure, in linear response. Here cs is the molar concentration, Ds the diffusion coefficient, Rs the gas constant, Ts the temperature, al the thermal diffusion factor and xs the mole fraction of species 1. Along one direction, gT and gx are the gradients of Ts and xs, and Js is the molar flux of species 1 relative to the molar-average velocity. Xq and Xd are the thermal and diffusive forces; Ldq and Ldd are their coefficients in Js.

By Onsager reciprocity, the thermal conductivity at uniform composition exceeds kₛ, the conductivity once diffusion has stopped, by Δk = cs·Rs·Ds·al²·xs·(1−xs). The coupling strength is es = Δk/kₛ. With Lewis number Le, disturbances of wavenumber K decay at rates s·Ds·K², where (s−1)(s−Le) = es·Le·s. The roots s₊ > s₋ define apparent conductivities k± = kₛ·s±/Le, so k₋/kₛ = 1/s₊.
-/

open Real

namespace SoretFluxAndTheDufourConductivity

/-- With forces Xq = −gT/Ts² and Xd = −Rs·gx/(xs(1−xs)) and coefficients Ldq = cs·Ds·al·xs(1−xs)·Ts and Ldd = cs·Ds·xs(1−xs)/Rs, the flux Js = Ldq·Xq + Ldd·Xd equals −cs·Ds·(gx + al·xs(1−xs)·gT/Ts), the sum of ordinary and thermal diffusion. -/
theorem onsager_form_gives_diffusion_and_soret_flux (cs Ds Rs Ts al gT gx xs Ldd Ldq Xd Xq Js : ℝ) (hcs : 0 < cs) (hDs : 0 < Ds)
    (hRs : 0 < Rs) (hTs : 0 < Ts) (hxs : 0 < xs) (hne : xs * (1 - xs) ≠ 0)
    (eLdd : Ldd = cs * Ds * xs * (1 - xs) / Rs)
    (eLdq : Ldq = cs * Ds * al * xs * (1 - xs) * Ts)
    (eXd : Xd = (-Rs) * gx / (xs * (1 - xs))) (eXq : Xq = (-gT) / Ts ^ 2)
    (eJs : Js = Ldq * Xq + Ldd * Xd) :
    Js = (-cs) * Ds * (gx + al * xs * (1 - xs) * gT / Ts) := by
  subst eJs eXq eXd eLdq eLdd
  grind

/-- With cs, Rs, Ds and al held fixed, the derivative of the conductivity difference Δk with respect to the mole fraction xs vanishes at xs = 1/2. -/
theorem dufour_difference_stationary_at_equimolar_composition (cs Ds Rs al : ℝ) (hcs : 0 < cs) (hDs : 0 < Ds) (hRs : 0 < Rs) :
    deriv (fun xs ↦ cs * Rs * Ds * al ^ 2 * xs * (1 - xs)) (1 / 2) = 0 := by
  have hder : HasDerivAt (fun xs ↦ cs * Rs * Ds * al ^ 2 * xs * (1 - xs)) _ (1 / 2) :=
    ((hasDerivAt_id' _).const_mul (cs * Rs * Ds * al ^ 2)).fun_mul ((hasDerivAt_id' _).const_sub 1)
  rw [hder.deriv]
  ring

/-- For any positive coupling es, the expression 1/s₊ for the slow mode's conductivity ratio k₋/kₛ, with s₊ = (1 + Le(1+es) + √((1 + Le(1+es))² − 4Le))/2, equals 1 when evaluated at Le = 0. -/
theorem reciprocal_fast_root_eq_one_at_zero_lewis_number (es : ℝ) (hes : 0 < es)
    (hne : (1 + 0 * (1 + es) + √((1 + 0 * (1 + es)) ^ 2 - 4 * 0)) / 2 ≠ 0) :
    1 / ((1 + 0 * (1 + es) + √((1 + 0 * (1 + es)) ^ 2 - 4 * 0)) / 2) = 1 := by
  norm_num

end SoretFluxAndTheDufourConductivity
